import Mathlib

/-!
# Derivatives of the first-passage density for drift and diffusion to an absorbing plane

A particle starts at a distance x0 > 0 from an infinite plane that absorbs it at first contact. It diffuses with a constant diffusion coefficient D > 0 and drifts with a constant velocity v, counted positive toward the plane; v may have either sign or be zero. The probability density of first arrival at time t > 0 is

f = x0 / √(4πDt³) · exp[−(x0 − vt)² / (4Dt)].

This is the Lévy–Smirnov density for v = 0 and the inverse Gaussian density for v > 0. The theorems take this formula as given and compute its derivatives with respect to t and v. In both, fp denotes the value of f at the given x0, t, D and v.
-/

open Real

namespace DerivativesOfTheFirstPassageDensity

/-- At fixed x0, D and v, the derivative of the first-passage density with respect to the time t equals the density times −3/(2t) + x0²/(4Dt²) − v²/(4D). -/
theorem first_passage_density_deriv_time (x0 t D v fp : ℝ) (hx0 : 0 < x0) (ht : 0 < t) (hD : 0 < D)
    (efp : fp = x0 / √(4 * π * D * t ^ 3) * exp ((-(x0 - v * t) ^ 2) / (4 * D * t))) :
    deriv (fun t ↦ x0 / √(4 * π * D * t ^ 3) * exp ((-(x0 - v * t) ^ 2) / (4 * D * t))) t = fp * ((-3) / (2 * t) + x0 ^ 2 / (4 * D * t ^ 2) - v ^ 2 / (4 * D)) := by
  subst efp
  have hder : HasDerivAt (fun t ↦ x0 / √(4 * π * D * t ^ 3) * exp ((-(x0 - v * t) ^ 2) / (4 * D * t))) _ t :=
    ((hasDerivAt_const _ x0).fun_div ((((hasDerivAt_id' _).fun_pow 3).const_mul (4 * π * D)).sqrt (by positivity)) (by positivity)).fun_mul (((((hasDerivAt_id' _).const_mul v).const_sub x0).fun_pow 2).fun_neg.fun_div ((hasDerivAt_id' _).const_mul (4 * D)) (by positivity)).exp
  rw [hder.deriv]
  field_simp
  rw [Real.sq_sqrt (by positivity)]
  ring

/-- At fixed x0, D and t, the derivative of the first-passage density with respect to the drift velocity v equals the density times (x0 − vt)/(2D). -/
theorem first_passage_density_deriv_drift_velocity (x0 t D v fp : ℝ) (hx0 : 0 < x0) (ht : 0 < t) (hD : 0 < D)
    (efp : fp = x0 / √(4 * π * D * t ^ 3) * exp ((-(x0 - v * t) ^ 2) / (4 * D * t))) :
    deriv (fun v ↦ x0 / √(4 * π * D * t ^ 3) * exp ((-(x0 - v * t) ^ 2) / (4 * D * t))) v = fp * (x0 - v * t) / (2 * D) := by
  subst efp
  have hder : HasDerivAt (fun v ↦ x0 / √(4 * π * D * t ^ 3) * exp ((-(x0 - v * t) ^ 2) / (4 * D * t))) _ v :=
    (((((hasDerivAt_id' _).mul_const t).const_sub x0).fun_pow 2).fun_neg.div_const (4 * D * t)).exp.const_mul (x0 / √(4 * π * D * t ^ 3))
  rw [hder.deriv]
  field_simp
  ring

end DerivativesOfTheFirstPassageDensity
